import Mathlib

/-!
# Apparent Curie–Weiss law of a film with a dead layer

A planar film between ideal electrodes has a paraelectric interior of thickness tbs in series with a dead layer of thickness tds and constant relative permittivity ks. The layers are uniform, insulating and without free charge, so the apparent relative permittivity obeys 1/ε_app = (tbs/ε_b + tds/ks)/(tbs + tds).

A Curie–Weiss interior has 1/ε_b = (Ts − T0s)/Cs, with temperature Ts, Weiss temperature T0s and Curie constant Cs. In a quantum paraelectric interior (Barrett formula), Ts is replaced by the effective temperature Ths = (T₁/2)·coth(T₁/(2·Ts)), with saturation temperature T₁. The theorems treat Ths as an independent number.

The apparent Curie constant is C′ = Cs·(tbs + tds)/tbs, and the apparent Weiss temperature is T₀′ = T0s − Cs·tds/(ks·tbs). In the relative-error theorem, Cs stands for C′ and ps for −T₀′. All variables are assumed positive.
-/

open Real

namespace ApparentCurieWeissLawOfA

/-- For a Curie–Weiss interior at the temperature T0s, where 1/ε_b vanishes, the series formula gives ε_app = ks·(tbs + tds)/tds, the value set by the capacitance of the dead layer alone. -/
theorem apparent_permittivity_at_weiss_temperature_equals_dead_layer_value (T0s Cs ks tbs tds : ℝ) (hT0s : 0 < T0s) (hCs : 0 < Cs) (hks : 0 < ks) (htbs : 0 < tbs)
    (htds : 0 < tds) (hne : tbs * (T0s - T0s) / Cs + tds / ks ≠ 0) :
    (tbs + tds) / (tbs * (T0s - T0s) / Cs + tds / ks) = ks * (tbs + tds) / tds := by
  field_simp
  ring

/-- For a Curie–Weiss interior, the derivative of 1/ε_app with respect to the temperature Ts equals 1/C′ at every positive temperature. -/
theorem curie_weiss_inverse_apparent_permittivity_has_constant_slope (Ts T0s Cs ks tbs tds : ℝ) (hTs : 0 < Ts) (hT0s : 0 < T0s) (hCs : 0 < Cs) (hks : 0 < ks)
    (htbs : 0 < tbs) (htds : 0 < tds) :
    deriv (fun Ts ↦ (tbs * (Ts - T0s) / Cs + tds / ks) / (tbs + tds)) Ts = 1 / (Cs * (tbs + tds) / tbs) := by
  have hder : HasDerivAt (fun Ts ↦ (tbs * (Ts - T0s) / Cs + tds / ks) / (tbs + tds)) _ Ts :=
    (((((hasDerivAt_id' _).sub_const T0s).const_mul tbs).div_const Cs).add_const (tds / ks)).div_const (tbs + tds)
  rw [hder.deriv]
  field_simp

/-- For a negative apparent Weiss temperature T₀′ = −ps, and with Cs standing for C′, the relative error of the Curie–Weiss value Cs/(Ts + ps) against the quantum paraelectric value Cs/(Ths + ps) is (Ths − Ts)/(Ts + ps). -/
theorem relative_error_of_curie_weiss_apparent_permittivity (Ts Cs Ths ps : ℝ) (hTs : 0 < Ts) (hCs : 0 < Cs) (hThs : 0 < Ths) (hps : 0 < ps) :
    Cs / (Ts + ps) / (Cs / (Ths + ps)) - 1 = (Ths - Ts) / (Ts + ps) := by
  field_simp
  ring

end ApparentCurieWeissLawOfA
